import Mathlib

/-!
# Current in a leaky logic node driven by a power clock

A power clock with voltage u drives a logic node through a series resistance R. The node has capacitance C and leakage conductance G, both to ground. All three are constant and positive, with k = 1 + R·G and time constant tau = R·C/k, also written th. In each period the clock rises linearly from 0 to V, holds, falls linearly to 0 and idles, each for a time T, and the circuit is in its periodic state.

The current from clock to node is split into G·u/k and a remainder j. During the rise, jr is the value of j at time t after the rise begins, J0 = C·V/(k²·T) is the constant drive term in the equation for j, and q = exp(−T/th).
-/

open Real

namespace CurrentInALeakyLogicNode

/-- The coefficient (C − G·tau)/k, which multiplies the time derivative of the clock voltage in the equation for j, equals C/k². -/
theorem clock_slope_coefficient_eq (R C G k tau : ℝ) (hR : 0 < R) (hC : 0 < C) (hG : 0 < G) (ek : k = 1 + R * G)
    (etau : tau = R * C / k) :
    (C - G * tau) / k = C / k ^ 2 := by
  subst etau ek
  field_simp
  ring

/-- The current jr = J0·(1 − (1 + q)/(1 + q²)·exp(−t/th)) satisfies the relaxation equation of the rise: th times its derivative with respect to t, plus jr itself, equals J0. -/
theorem rise_current_satisfies_relaxation_equation (T t J0 th q jr : ℝ) (hT : 0 < T) (ht : 0 < t) (hJ0 : 0 < J0) (hth : 0 < th)
    (eq : q = exp ((-T) / th))
    (ejr : jr = J0 * (1 - (1 + q) / (1 + q ^ 2) * exp ((-t) / th))) :
    th * deriv (fun t ↦ J0 * (1 - (1 + exp ((-T) / th)) / (1 + (exp ((-T) / th)) ^ 2) * exp ((-t) / th))) t + jr = J0 := by
  subst ejr eq
  have hder : HasDerivAt (fun t ↦ J0 * (1 - (1 + exp ((-T) / th)) / (1 + (exp ((-T) / th)) ^ 2) * exp ((-t) / th))) _ t :=
    ((((hasDerivAt_id' _).fun_neg.div_const th).exp.const_mul ((1 + exp ((-T) / th)) / (1 + (exp ((-T) / th)) ^ 2))).const_sub 1).const_mul J0
  rw [hder.deriv]
  field_simp
  ring

end CurrentInALeakyLogicNode
